import Mathlib

/-!
# One-phonon self-energy at a Fröhlich band edge

A single electron in an isotropic parabolic band couples to dispersionless longitudinal-optical phonons of frequency ω through the Fröhlich interaction, at zero temperature. Energies are measured in units of ħω from the bare band edge. With at most one phonon present, the self-energy at the edge is Σ(x) = −a/√(1 − x), where x < 1 is the energy at which it is evaluated and a > 0 is the dimensionless Fröhlich coupling constant. Linearising Σ around x = 0 and solving x = Σ(0) + x Σ′(0) gives the linearised edge energy −a/(1 + a/2). Its denominator 1 + a/2 is 1 − Σ′(0).
-/

open Real

namespace OnePhononSelfEnergyAtA

/-- The derivative of the one-phonon self-energy −a/√(1 − x) with respect to the energy x, taken at the bare band edge x = 0, is −a/2. -/
theorem deriv_self_energy_at_bare_edge (a : ℝ) (ha : 0 < a) (hne : √(1 - 0) ≠ 0) :
    deriv (fun x ↦ (-a) / √(1 - x)) 0 = (-a) / 2 := by
  have hder : HasDerivAt (fun x ↦ (-a) / √(1 - x)) _ 0 :=
    (hasDerivAt_const _ (-a)).fun_div (((hasDerivAt_id' _).const_sub 1).sqrt (by positivity)) (by positivity)
  rw [hder.deriv]
  ring

/-- The cube of the denominator 1 + a/2 of the linearised edge energy, minus 1 + 3a/2, equals 3a²/4 + a³/8. -/
theorem linearised_denominator_cubed_sub (a : ℝ) (ha : 0 < a) :
    (1 + a / 2) ^ 3 - (1 + 3 * a / 2) = 3 * a ^ 2 / 4 + a ^ 3 / 8 := by
  ring

end OnePhononSelfEnergyAtA
